import Mathlib

/-!
# Silicon etch yield and removal flux in Cl₂/HBr mixtures

Cl and Br atoms from a Cl₂/HBr plasma stick to empty sites of a silicon surface, and ions remove silicon together with halogen from covered sites, in proportion to coverage. The coverages are steady, and hydrogen is left out. f is the Cl₂ fraction; y1 and y2 are the Si atoms removed per ion from a surface fully covered by Cl or Br.

In the first model the ion flux is fixed, and the Cl and Br fluxes are proportional to f and 1 − f. u1 is the sticking rate of Cl on an empty surface divided by its removal rate from a fully covered one, in pure Cl₂; u2 is the same ratio for Br in pure HBr.

In the second model both halogens have the yield y1 and the same number x of halogen atoms leaving per Si atom. The total halogen sticking flux on an empty surface is x·q(1 + f), and the ion flux is q(2 − f)/y1.
-/

open Real

namespace SiliconEtchYieldAndRemovalFlux

/-- At fixed ion flux, the silicon yield per ion of the mixture is the weighted mean of the pure-gas yields y1·u1/(1 + u1) and y2·u2/(1 + u2), with weights f(1 + u1) and (1 − f)(1 + u2). -/
theorem mixture_yield_eq_weighted_mean_of_pure_gas_yields (f y1 y2 u1 u2 : ℝ) (hf : 0 < f) (hy1 : 0 < y1) (hy2 : 0 < y2) (hu1 : 0 < u1)
    (hu2 : 0 < u2) (hne : 1 + f * u1 + (1 - f) * u2 ≠ 0)
    (hne1 : f * (1 + u1) + (1 - f) * (1 + u2) ≠ 0) :
    (f * y1 * u1 + (1 - f) * y2 * u2) / (1 + f * u1 + (1 - f) * u2) = (f * (1 + u1) * (y1 * u1 / (1 + u1)) + (1 - f) * (1 + u2) * (y2 * u2 / (1 + u2))) / (f * (1 + u1) + (1 - f) * (1 + u2)) := by
  field_simp
  ring

/-- In the second model, where the ion flux varies with the Cl₂ fraction, the flux of removed silicon, which is the ion flux times the yield per ion, equals q(1 + f)(2 − f)/3. -/
theorem removed_silicon_flux_with_varying_ion_flux (f y1 q : ℝ) (hf : 0 < f) (hy1 : 0 < y1) (hq : 0 < q) (hne : 1 + (1 + f) / (2 - f) ≠ 0)
    (hne1 : 2 - f ≠ 0) :
    q * (2 - f) / y1 * y1 * ((1 + f) / (2 - f)) / (1 + (1 + f) / (2 - f)) = q * (1 + f) * (2 - f) / 3 := by
  field_simp
  ring

end SiliconEtchYieldAndRemovalFlux
